import Mathlib

/-!
# Temperature rise in a stack of heated tiers and in its uniform replacement

A stack of Nt equally heated plane tiers stands on a heat sink of fixed temperature, with its top insulated. Heat flows vertically in steady state, and the tiers themselves have no thermal resistance. Each tier releases the heat q per unit area and time. The spacing between neighbouring tiers, and from the sink to the first tier, is d, and the material between them has thermal conductivity kap. Tiers are counted from the sink, so tier n lies at height n·d. A uniform solid of the same height Nt·d and the same conductivity replaces the stack, with the same total heat released evenly through its volume. The height above the sink is z. Temperature rises are measured from the sink: q·(Nt·d·z − z²/2)/(kap·d) in the solid and q·(d/kap)·n·(2·Nt + 1 − n)/2 at tier n.
-/

open Real

namespace TemperatureRiseInAStackOf

/-- The temperature profile of the uniform solid has zero gradient at the top, z = Nt·d. -/
theorem uniform_solid_temperature_gradient_zero_at_top (q d kap Nt : ℝ) (hq : 0 < q) (hd : 0 < d) (hkap : 0 < kap) (hNt : 0 < Nt) :
    deriv (fun z ↦ q * (Nt * d * z - z ^ 2 / 2) / (kap * d)) (Nt * d) = 0 := by
  have hder : HasDerivAt (fun z ↦ q * (Nt * d * z - z ^ 2 / 2) / (kap * d)) _ (Nt * d) :=
    ((((hasDerivAt_id' _).const_mul (Nt * d)).fun_sub (((hasDerivAt_id' _).fun_pow 2).div_const 2)).const_mul q).div_const (kap * d)
  rw [hder.deriv]
  ring

/-- At the height of tier n, the temperature rise in the uniform solid is lower than that of the tier by the fraction 1/(2·Nt + 1 − n) of the tier's rise. -/
theorem fractional_underestimate_at_tier (q d kap Nt n : ℝ) (hq : 0 < q) (hd : 0 < d) (hkap : 0 < kap) (hNt : 0 < Nt) (hn : 0 < n)
    (hne : q * (d / kap) * n * (2 * Nt + 1 - n) / 2 ≠ 0) (hne1 : 2 * Nt + 1 - n ≠ 0) :
    1 - q * (Nt * d * (n * d) - (n * d) ^ 2 / 2) / (kap * d) / (q * (d / kap) * n * (2 * Nt + 1 - n) / 2) = 1 / (2 * Nt + 1 - n) := by
  grind

end TemperatureRiseInAStackOf
